import Mathlib

/-!
# Critical exponents along the Ashkin–Teller critical line

In the Ashkin–Teller model, each square-lattice cell carries two spins σ, τ = ±1. The parameter y, with 0 ≤ y < 4/3, labels the critical line through cos(πy/2) = (exp(4K₄) − 1)/2, where K₄ is the four-spin coupling in units of the thermal energy.

The Coulomb-gas description, with stiffness gF = 4 − 2y, is a premise. Its rotor levels give scaling dimensions n²/(2·gF): xP = 1/(2·gF) for the polarisation στ and xT = 4/(2·gF) for the thermal operator. The spin σ has dimension xσ = 1/8. The scaling relations ν = 1/(2 − xT), β = ν·xσ, βP = ν·xP and η = 2xσ are also assumed.

The symbols nuF, bF and bpF denote the closed forms in y of the correlation-length exponent ν, the exponent β of ⟨σ⟩ and the exponent βP of ⟨στ⟩; η is the spin-correlation exponent.
-/

open Real

namespace CriticalExponentsAlongTheAshkinTeller

/-- For y > 0, y ≠ 2 and stiffness gF = 4 − 2y, the polarisation dimension xP = 1/(2·gF) equals 1/(4(2 − y)). -/
theorem polarisation_dimension_eq (y gF xP : ℝ) (hy : 0 < y) (hne : 2 * gF ≠ 0) (hne1 : 4 * (2 - y) ≠ 0)
    (egF : gF = 4 - 2 * y) (exP : xP = 1 / (2 * gF)) :
    xP = 1 / (4 * (2 - y)) := by
  subst exP egF
  ring

/-- For y > 0, y ≠ 2 and stiffness gF = 4 − 2y, the thermal dimension xT = 4/(2·gF) equals 1/(2 − y). -/
theorem thermal_dimension_eq (y gF xT : ℝ) (hy : 0 < y) (hne : 2 * gF ≠ 0) (hne1 : 2 - y ≠ 0) (egF : gF = 4 - 2 * y)
    (exT : xT = 4 / (2 * gF)) :
    xT = 1 / (2 - y) := by
  subst exT egF
  grind

/-- For y > 0 and nonzero denominators, the scaling expression 1/(2 − xT) for the correlation-length exponent equals nuF = (2 − y)/(3 − 2y). -/
theorem correlation_length_exponent_eq (y nuF gF xT : ℝ) (hy : 0 < y) (hne : 3 - 2 * y ≠ 0) (hne1 : 2 * gF ≠ 0)
    (hne2 : 2 - xT ≠ 0) (enuF : nuF = (2 - y) / (3 - 2 * y)) (egF : gF = 4 - 2 * y)
    (exT : xT = 4 / (2 * gF)) :
    1 / (2 - xT) = nuF := by
  subst exT egF enuF
  grind

/-- For y > 0 and nonzero denominators, the scaling expression (1/8)/(2 − xT) for the exponent of ⟨σ⟩ equals bF = (2 − y)/(24 − 16y). -/
theorem spin_order_exponent_eq (y bF gF xT : ℝ) (hy : 0 < y) (hne : 24 - 16 * y ≠ 0) (hne1 : 2 * gF ≠ 0)
    (hne2 : 2 - xT ≠ 0) (ebF : bF = (2 - y) / (24 - 16 * y)) (egF : gF = 4 - 2 * y)
    (exT : xT = 4 / (2 * gF)) :
    1 / 8 / (2 - xT) = bF := by
  subst exT egF ebF
  grind

/-- For y > 0 and nonzero denominators, the scaling expression xP/(2 − xT) for the exponent of ⟨στ⟩ equals bpF = 1/(12 − 8y). -/
theorem polarisation_exponent_eq (y bpF gF xP xT : ℝ) (hy : 0 < y) (hne : 12 - 8 * y ≠ 0) (hne1 : 2 * gF ≠ 0)
    (hne2 : 2 - xT ≠ 0) (ebpF : bpF = 1 / (12 - 8 * y)) (egF : gF = 4 - 2 * y)
    (exP : xP = 1 / (2 * gF)) (exT : xT = 4 / (2 * gF)) :
    xP / (2 - xT) = bpF := by
  subst exT exP egF ebpF
  grind

/-- For y > 0 and nonzero denominators, the closed forms of β and ν give 2β/ν = 1/4, independent of y. -/
theorem two_beta_div_nu_eq_one_quarter (y bF nuF : ℝ) (hy : 0 < y) (hne : 24 - 16 * y ≠ 0) (hne1 : 3 - 2 * y ≠ 0)
    (hne2 : nuF ≠ 0) (ebF : bF = (2 - y) / (24 - 16 * y))
    (enuF : nuF = (2 - y) / (3 - 2 * y)) :
    2 * bF / nuF = 1 / 4 := by
  subst enuF ebF
  grind

/-- For y > 0 and nonzero denominators, the closed forms of the polarisation and spin exponents have the ratio βP/β = 2/(2 − y). -/
theorem polarisation_to_spin_exponent_ratio (y bF bpF : ℝ) (hy : 0 < y) (hne : 24 - 16 * y ≠ 0) (hne1 : 12 - 8 * y ≠ 0)
    (hne2 : bF ≠ 0) (hne3 : 2 - y ≠ 0) (ebF : bF = (2 - y) / (24 - 16 * y))
    (ebpF : bpF = 1 / (12 - 8 * y)) :
    bpF / bF = 2 / (2 - y) := by
  subst ebpF ebF
  field_simp
  ring

/-- For y > 0 and nonzero denominators, the correlation-length exponent ν = (2 − y)/(3 − 2y) determines the parameter of the line as y = (3ν − 2)/(2ν − 1). -/
theorem line_parameter_from_correlation_length_exponent (y nuF : ℝ) (hy : 0 < y) (hne : 3 - 2 * y ≠ 0) (hne1 : 2 * nuF - 1 ≠ 0)
    (enuF : nuF = (2 - y) / (3 - 2 * y)) :
    (3 * nuF - 2) / (2 * nuF - 1) = y := by
  subst enuF
  field_simp
  ring

end CriticalExponentsAlongTheAshkinTeller
